import Mathlib

/-!
# Operation counts for factorising a power-grid matrix

A power plane is modelled as a square mesh of M × M nodes, with M the number of nodes along a side. Positive resistances join nearest neighbours, and at least one node is also tied through a positive resistance to a fixed supply voltage. The conductance matrix G of the M² nodes is factorised as G = LDLᵀ, with L lower triangular and D diagonal. The number of nonzeros in a column of L, diagonal included, is y. Eliminating the node of that column takes y − 1 divisions, y(y − 1)/2 multiplications and as many subtractions. When the nodes are eliminated row by row, each node outside the first and last rows has a column with y = M + 1.
-/

open Real

namespace OperationCountsForFactorisingAPower

/-- The divisions, multiplications and subtractions for a column with y nonzeros add up to y² − 1 operations. -/
theorem column_operations_eq_sq_sub_one (y : ℝ) (hy : 0 < y) :
    y - 1 + 2 * (y * (y - 1) / 2) = y ^ 2 - 1 := by
  ring

/-- For the (M − 2)M nodes outside the first and last rows, at (M + 1)² − 1 operations each, the total is M²(M² − 4) operations. -/
theorem middle_rows_operations_eq (M : ℝ) (hM : 0 < M) :
    (M - 2) * M * ((M + 1) ^ 2 - 1) = M ^ 2 * (M ^ 2 - 4) := by
  ring

end OperationCountsForFactorisingAPower
